import Mathlib

/-!
# Sensitivity of the yield stress and length scale inferred from a sheared metal film

A thin Cu film between two layers that block plastic shear at its faces is sheared monotonically above yield. Its defect energy per unit volume is ½·mus·ℓ²·(dg/dy)², where g is the plastic shear and y the position across the film. The displacement u of one face relative to the other is then linear in the shear traction τ: u = hh·τ/mus + hh³·(τ − tys)/(12·mus·ℓ²). Here mus is the elastic shear modulus, hh the film thickness, tys the shear yield stress and L2s = ℓ² the square of the length that sets the hardening. A straight line fitted to readings of u against τ has slope cc and passes through the mean traction tt and mean displacement uu. Equating it to the model line gives L2s = hh³/(12(mus·cc − hh)) and tys = mus(cc·tt − uu)/(mus·cc − hh).
-/

open Real

namespace SensitivityOfTheYieldStressAnd

/-- The derivative of ℓ² with respect to film thickness, multiplied by the thickness and divided by 2ℓ², equals 3/2 + h/(2(μc − h)). This is the factor that turns a small relative change in thickness into the first-order relative change in ℓ, at fixed slope and modulus. -/
theorem relative_sensitivity_of_length_scale_to_thickness (mus hh cc L2s : ℝ) (hmus : 0 < mus) (hhh : 0 < hh) (hcc : 0 < cc)
    (hne : 12 * (mus * cc - hh) ≠ 0) (hne1 : 2 * L2s ≠ 0) (hne2 : 2 * (mus * cc - hh) ≠ 0)
    (eL2s : L2s = hh ^ 3 / (12 * (mus * cc - hh))) :
    hh * deriv (fun hh ↦ hh ^ 3 / (12 * (mus * cc - hh))) hh / (2 * L2s) = 3 / 2 + hh / (2 * (mus * cc - hh)) := by
  subst eL2s
  have hder : HasDerivAt (fun hh ↦ hh ^ 3 / (12 * (mus * cc - hh))) _ hh :=
    ((hasDerivAt_id' _).fun_pow 3).fun_div (((hasDerivAt_id' _).const_sub (mus * cc)).const_mul 12) hne
  rw [hder.deriv]
  grind

/-- The derivative of ℓ² with respect to the fitted slope, divided by 2ℓ², equals −μ/(2(μc − h)). This is the first-order relative change in ℓ per unit change in slope, at fixed thickness and modulus. -/
theorem relative_sensitivity_of_length_scale_to_slope (mus hh cc L2s : ℝ) (hmus : 0 < mus) (hhh : 0 < hh) (hcc : 0 < cc)
    (hne : 12 * (mus * cc - hh) ≠ 0) (hne1 : 2 * L2s ≠ 0) (hne2 : 2 * (mus * cc - hh) ≠ 0)
    (eL2s : L2s = hh ^ 3 / (12 * (mus * cc - hh))) :
    deriv (fun cc ↦ hh ^ 3 / (12 * (mus * cc - hh))) cc / (2 * L2s) = (-mus) / (2 * (mus * cc - hh)) := by
  subst eL2s
  have hder : HasDerivAt (fun cc ↦ hh ^ 3 / (12 * (mus * cc - hh))) _ cc :=
    (hasDerivAt_const _ (hh ^ 3)).fun_div ((((hasDerivAt_id' _).const_mul mus).sub_const hh).const_mul 12) hne
  rw [hder.deriv]
  field_simp
  ring

/-- The derivative of the inferred yield stress with respect to film thickness is the yield stress itself divided by μc − h, with the modulus and the fitted line held fixed. -/
theorem deriv_yield_stress_wrt_thickness (mus hh cc tt uu tys : ℝ) (hmus : 0 < mus) (hhh : 0 < hh) (hcc : 0 < cc) (htt : 0 < tt)
    (huu : 0 < uu) (hne : mus * cc - hh ≠ 0)
    (etys : tys = mus * (cc * tt - uu) / (mus * cc - hh)) :
    deriv (fun hh ↦ mus * (cc * tt - uu) / (mus * cc - hh)) hh = tys / (mus * cc - hh) := by
  subst etys
  have hder : HasDerivAt (fun hh ↦ mus * (cc * tt - uu) / (mus * cc - hh)) _ hh :=
    (hasDerivAt_const _ (mus * (cc * tt - uu))).fun_div ((hasDerivAt_id' _).const_sub (mus * cc)) hne
  rw [hder.deriv]
  field_simp
  ring

/-- The derivative of the inferred yield stress with respect to the fitted slope is μ times the difference between mean traction and yield stress, divided by μc − h. The mean traction and mean displacement are held fixed. -/
theorem deriv_yield_stress_wrt_slope (mus hh cc tt uu tys : ℝ) (hmus : 0 < mus) (hhh : 0 < hh) (hcc : 0 < cc) (htt : 0 < tt)
    (huu : 0 < uu) (hne : mus * cc - hh ≠ 0)
    (etys : tys = mus * (cc * tt - uu) / (mus * cc - hh)) :
    deriv (fun cc ↦ mus * (cc * tt - uu) / (mus * cc - hh)) cc = mus * (tt - tys) / (mus * cc - hh) := by
  subst etys
  have hder : HasDerivAt (fun cc ↦ mus * (cc * tt - uu) / (mus * cc - hh)) _ cc :=
    ((((hasDerivAt_id' _).mul_const tt).sub_const uu).const_mul mus).fun_div (((hasDerivAt_id' _).const_mul mus).sub_const hh) hne
  rw [hder.deriv]
  field_simp

/-- The derivative of the inferred yield stress with respect to the mean displacement is −μ/(μc − h), with the slope, mean traction, thickness and modulus held fixed. -/
theorem deriv_yield_stress_wrt_mean_displacement (mus hh cc tt uu : ℝ) (hmus : 0 < mus) (hhh : 0 < hh) (hcc : 0 < cc) (htt : 0 < tt)
    (huu : 0 < uu) (hne : mus * cc - hh ≠ 0) :
    deriv (fun uu ↦ mus * (cc * tt - uu) / (mus * cc - hh)) uu = (-mus) / (mus * cc - hh) := by
  have hder : HasDerivAt (fun uu ↦ mus * (cc * tt - uu) / (mus * cc - hh)) _ uu :=
    (((hasDerivAt_id' _).const_sub (cc * tt)).const_mul mus).div_const (mus * cc - hh)
  rw [hder.deriv]
  ring

end SensitivityOfTheYieldStressAnd
